import Mathlib

/-!
# Depassivation of a tantalum film: sensitivity of the mean current to the repassivation time

A model tantalum film is held at fixed anodic potential under a polishing pad. Each contact instantly resets a site to the bare current density j₀. At age a after the last contact, the current density is jₚ + D·exp(−a/τ), where jₚ is the passive current density, D = j₀ − jₚ > 0, and τ is the repassivation time. All sites obey this law, with parameters independent of contact frequency.

In the theorems, f > 0 is the mean number of contacts per site and unit time, w > 0 is the repassivation time τ, and x > 0 is the dimensionless product fτ.

The mean current density is jₚ + D·g for Poisson contacts, with g = fw/(1 + fw), and jₚ + D·h for equally spaced contacts, with h = x(1 − exp(−1/x)). Taking these expressions as given, the theorems compute the derivatives used in propagating reading errors.
-/

open Real

namespace DepassivationOfATantalumFilmSensitivity

/-- For Poisson contacts at fixed frequency f, the normalized mean excess current g = fw/(1 + fw) has derivative w·∂g/∂w = fw/(1 + fw)² with respect to the logarithm of the repassivation time w. -/
theorem poisson_current_fraction_sensitivity_to_log_repassivation_time (f w : ℝ) (hf : 0 < f) (hw : 0 < w) :
    w * deriv (fun w ↦ f * w / (1 + f * w)) w = f * w / (1 + f * w) ^ 2 := by
  have hder : HasDerivAt (fun w ↦ f * w / (1 + f * w)) _ w :=
    ((hasDerivAt_id' _).const_mul f).fun_div (((hasDerivAt_id' _).const_mul f).const_add 1) (by positivity)
  rw [hder.deriv]
  ring

/-- For equally spaced contacts, the normalized mean excess current h = x(1 − exp(−1/x)) has derivative x·dh/dx = h − exp(−1/x) with respect to the logarithm of x = fτ. -/
theorem regular_current_fraction_sensitivity_to_log_frequency_time_product (x : ℝ) (hx : 0 < x) :
    x * deriv (fun x ↦ x * (1 - exp ((-1) / x))) x = x * (1 - exp ((-1) / x)) - exp ((-1) / x) := by
  have hder : HasDerivAt (fun x ↦ x * (1 - exp ((-1) / x))) _ x :=
    (hasDerivAt_id' _).fun_mul (((hasDerivAt_const _ (-1)).fun_div (hasDerivAt_id' _) (by positivity)).exp.const_sub 1)
  rw [hder.deriv]
  field_simp
  ring

end DepassivationOfATantalumFilmSensitivity
